import Mathlib

/-!
# Steady states of a self-heating deposit reacting with a gas through a film

A deposit at uniform temperature T consumes a gas in an exothermic, first-order Arrhenius surface reaction (rate constant kk, activation energy E). The reactant, of bulk concentration cg, crosses a film with constant mass-transfer coefficient kg. Heat loss is proportional to T−T₀, where T₀ is the ambient temperature.

The reduced temperature rise is th = (T−T₀)/T₀; Bs is its value at the transport-limited temperature Tₘ. Gs and Gc both denote E/(RT₀), with R the gas constant. Ds is the Damköhler number, kk/kg at T₀. Further, Ls = Bs·Gs/(1+Bs), u = th/(1+th), z = (1/T₀−1/T)/(1/T₀−1/Tₘ), and s = √(1−4/Ls) for Ls > 4.

The rate as a fraction of its transport limit is X = 1/(1+exp(−Gs·u)/Ds). Steady states satisfy th/X = Bs, or equivalently f(z) = (1+Bs)·Ds, where f(z) = [z/(1−z)]·exp(−Ls·z).
-/

open Real

namespace SteadyStatesOfASelfHeating

/-- At the surface concentration kg·cg/(kk+kg), the flux through the film equals the surface reaction rate kk·kg·cg/(kk+kg). -/
theorem film_flux_eq_surface_reaction_rate (kk kg cg : ℝ) (hkk : 0 < kk) (hkg : 0 < kg) (hcg : 0 < cg) :
    kg * (cg - kg * cg / (kk + kg)) = kk * kg * cg / (kk + kg) := by
  field_simp
  ring

/-- Inserting the temperature rise th = Bs·z/(1+Bs−Bs·z) into the reciprocal-temperature coordinate [(1+Bs)/Bs]·th/(1+th) gives back z. -/
theorem reciprocal_temperature_coordinate_of_temperature_rise (Bs z : ℝ) (hBs : 0 < Bs) (hz : 0 < z) (hne : 1 + Bs * z / (1 + Bs - Bs * z) ≠ 0)
    (hne1 : 1 + Bs - Bs * z ≠ 0) :
    (1 + Bs) / Bs * (Bs * z / (1 + Bs - Bs * z)) / (1 + Bs * z / (1 + Bs - Bs * z)) = z := by
  grind

/-- With th = Bs·z/(1+Bs−Bs·z), the Arrhenius exponent Gs·th/(1+th) equals Bs·Gs/(1+Bs) times z. -/
theorem arrhenius_exponent_linear_in_z (Bs Gs z : ℝ) (hBs : 0 < Bs) (hGs : 0 < Gs) (hz : 0 < z)
    (hne : 1 + Bs * z / (1 + Bs - Bs * z) ≠ 0) (hne1 : 1 + Bs - Bs * z ≠ 0) :
    Gs * (Bs * z / (1 + Bs - Bs * z)) / (1 + Bs * z / (1 + Bs - Bs * z)) = Bs * Gs / (1 + Bs) * z := by
  grind

/-- With th = Bs·z/(1+Bs−Bs·z), the gap Bs−th to the transport-limited temperature rise equals Bs(1+Bs)(1−z)/(1+Bs−Bs·z). -/
theorem gap_to_transport_limited_rise_in_z (Bs z : ℝ) (hBs : 0 < Bs) (hz : 0 < z) (hne : 1 + Bs - Bs * z ≠ 0) :
    Bs - Bs * z / (1 + Bs - Bs * z) = Bs * (1 + Bs) * (1 - z) / (1 + Bs - Bs * z) := by
  field_simp
  ring

/-- With th = Bs·z/(1+Bs−Bs·z), the expression [th/(Bs−th)]·exp(−Gs·th/(1+th)) for the Damköhler number at a steady state equals f(z)/(1+Bs), where f is taken with Ls = Bs·Gs/(1+Bs). -/
theorem steady_state_damkohler_expression_in_z (Bs Gs z : ℝ) (hBs : 0 < Bs) (hGs : 0 < Gs) (hz : 0 < z)
    (hne : Bs - Bs * z / (1 + Bs - Bs * z) ≠ 0) (hne1 : 1 + Bs - Bs * z ≠ 0)
    (hne2 : 1 + Bs * z / (1 + Bs - Bs * z) ≠ 0) (hne3 : 1 - z ≠ 0) :
    Bs * z / (1 + Bs - Bs * z) / (Bs - Bs * z / (1 + Bs - Bs * z)) * exp ((-Gs) * (Bs * z / (1 + Bs - Bs * z)) / (1 + Bs * z / (1 + Bs - Bs * z))) = z / (1 - z) * exp ((-Bs) * Gs / (1 + Bs) * z) / (1 + Bs) := by
  grind

/-- The derivative of ln f with respect to z is 4 − Ls + (1−2z)²/[z(1−z)]. -/
theorem deriv_log_steady_state_curve (Ls z : ℝ) (hLs : 0 < Ls) (hz : 0 < z) (hne : 1 - z ≠ 0) (hne1 : z * (1 - z) ≠ 0) :
    deriv (fun z ↦ log (z / (1 - z) * exp ((-Ls) * z))) z = 4 - Ls + (1 - 2 * z) ^ 2 / (z * (1 - z)) := by
  have hder : HasDerivAt (fun z ↦ log (z / (1 - z) * exp ((-Ls) * z))) _ z :=
    (((hasDerivAt_id' _).fun_div ((hasDerivAt_id' _).const_sub 1) hne).fun_mul ((hasDerivAt_id' _).const_mul (-Ls)).exp).log (by positivity)
  rw [hder.deriv]
  field_simp
  ring

/-- At z = (1−s)/2, the position of the ignition point, 1/[z(1−z)] equals 4/(1−s²). -/
theorem reciprocal_z_one_sub_z_at_ignition_point (s : ℝ) (hs : 0 < s) (hne : (1 - s) / 2 * (1 - (1 - s) / 2) ≠ 0) (hne1 : 1 - s ^ 2 ≠ 0) :
    1 / ((1 - s) / 2 * (1 - (1 - s) / 2)) = 4 / (1 - s ^ 2) := by
  grind

/-- At z = (1+s)/2, the position of the extinction point, 1/[z(1−z)] equals 4/(1−s²). -/
theorem reciprocal_z_one_sub_z_at_extinction_point (s : ℝ) (hs : 0 < s) (hne : (1 + s) / 2 * (1 - (1 + s) / 2) ≠ 0) (hne1 : 1 - s ^ 2 ≠ 0) :
    1 / ((1 + s) / 2 * (1 - (1 + s) / 2)) = 4 / (1 - s ^ 2) := by
  grind

/-- For th > 0, the derivative of the rate fraction X with respect to th is Gs·X(1−X)/(1+th)². -/
theorem deriv_rate_fraction (Gs Ds th : ℝ) (hGs : 0 < Gs) (hDs : 0 < Ds) (hth : 0 < th) :
    deriv (fun th ↦ 1 / (1 + exp ((-Gs) * th / (1 + th)) / Ds)) th = Gs * (1 / (1 + exp ((-Gs) * th / (1 + th)) / Ds)) * (1 - 1 / (1 + exp ((-Gs) * th / (1 + th)) / Ds)) / (1 + th) ^ 2 := by
  have hder : HasDerivAt (fun th ↦ 1 / (1 + exp ((-Gs) * th / (1 + th)) / Ds)) _ th :=
    (hasDerivAt_const _ 1).fun_div (((((hasDerivAt_id' _).const_mul (-Gs)).fun_div ((hasDerivAt_id' _).const_add 1) (by positivity)).exp.div_const Ds).const_add 1) (by positivity)
  rw [hder.deriv]
  field_simp
  ring

/-- The derivative of th/X with respect to th, evaluated at th = u/(1−u), is 1 − Φ(u)/Ds, where Φ(u) = [Gs·u(1−u) − 1]·exp(−Gs·u). -/
theorem deriv_temperature_rise_over_rate_fraction (Gs Ds u : ℝ) (hGs : 0 < Gs) (hDs : 0 < Ds) (hu : 0 < u) (hne : 1 - u ≠ 0)
    (hne1 : 1 + u / (1 - u) ≠ 0) :
    deriv (fun th ↦ th * (1 + exp ((-Gs) * th / (1 + th)) / Ds)) (u / (1 - u)) = 1 - (Gs * u * (1 - u) - 1) * exp ((-Gs) * u) / Ds := by
  have hder : HasDerivAt (fun th ↦ th * (1 + exp ((-Gs) * th / (1 + th)) / Ds)) _ (u / (1 - u)) :=
    (hasDerivAt_id' _).fun_mul (((((hasDerivAt_id' _).const_mul (-Gs)).fun_div ((hasDerivAt_id' _).const_add 1) (by positivity)).exp.div_const Ds).const_add 1)
  rw [hder.deriv]
  field_simp
  ring

/-- For u > 0, the derivative of Φ(u) = [Gs·u(1−u) − 1]·exp(−Gs·u) with respect to u is Gs(1−u)(2−Gs·u)·exp(−Gs·u). -/
theorem deriv_phi (Gs u : ℝ) (hGs : 0 < Gs) (hu : 0 < u) :
    deriv (fun u ↦ (Gs * u * (1 - u) - 1) * exp ((-Gs) * u)) u = Gs * (1 - u) * (2 - Gs * u) * exp ((-Gs) * u) := by
  have hder : HasDerivAt (fun u ↦ (Gs * u * (1 - u) - 1) * exp ((-Gs) * u)) _ u :=
    ((((hasDerivAt_id' _).const_mul Gs).fun_mul ((hasDerivAt_id' _).const_sub 1)).sub_const 1).fun_mul ((hasDerivAt_id' _).const_mul (-Gs)).exp
  rw [hder.deriv]
  ring

/-- At u = 2/Gc, the function Φ(u) = [Gc·u(1−u) − 1]·exp(−Gc·u) takes the value (1−4/Gc)·e⁻². -/
theorem phi_at_two_div_reduced_activation_energy (Gc : ℝ) (hGc : 0 < Gc) :
    (Gc * (2 / Gc) * (1 - 2 / Gc) - 1) * exp ((-Gc) * (2 / Gc)) = (1 - 4 / Gc) * exp (-2) := by
  field_simp
  ring

end SteadyStatesOfASelfHeating
